import Mathlib

/-!
# The van der Waals fluid at its critical point

A fluid obeys the van der Waals equation P = RT/(V − b) − a/V², with molar volume V, temperature T and gas constant R. The positive constants a and b are written av and bv. The critical point has V = 3·bv, RT = 8·av/(27·bv) and P = av/(27·bv²).

The last two theorems use reduced quantities, that is, pressure, temperature and density divided by their critical values. There T is the reduced temperature, x is the reduced density minus 1, and w = b/(V − b), so that the reduced density is 3w/(1 + w). The reduced pressure is 8T(1 + x)/(2 − x) − 3(1 + x)², which in terms of w is 8Tw − 27w²/(1 + w)².
-/

open Real

namespace TheVanDerWaalsFluidAt

/-- At V = 3·bv and RT = 8·av/(27·bv), RT/(V − b)² equals 2a/V³. This is the condition for the first volume derivative of the van der Waals pressure at fixed temperature to vanish. -/
theorem critical_point_first_derivative_condition (av bv : ℝ) (hav : 0 < av) (hbv : 0 < bv) (hne : (3 * bv - bv) ^ 2 ≠ 0) :
    8 * av / (27 * bv) / (3 * bv - bv) ^ 2 = 2 * av / (3 * bv) ^ 3 := by
  ring

/-- At the same volume and temperature, 2RT/(V − b)³ equals 6a/V⁴. This is the condition for the second volume derivative of the pressure at fixed temperature to vanish. -/
theorem critical_point_second_derivative_condition (av bv : ℝ) (hav : 0 < av) (hbv : 0 < bv) (hne : (3 * bv - bv) ^ 3 ≠ 0) :
    2 * (8 * av / (27 * bv)) / (3 * bv - bv) ^ 3 = 6 * av / (3 * bv) ^ 4 := by
  ring

/-- At V = 3·bv and RT = 8·av/(27·bv), the van der Waals equation gives the pressure av/(27·bv²). -/
theorem critical_pressure_value (av bv : ℝ) (hav : 0 < av) (hbv : 0 < bv) (hne : 3 * bv - bv ≠ 0) :
    8 * av / (27 * bv) / (3 * bv - bv) - av / (3 * bv) ^ 2 = av / (27 * bv ^ 2) := by
  ring

/-- At the critical density, the derivative of the reduced pressure with respect to x at fixed reduced temperature T is 6(T − 1). -/
theorem isotherm_slope_at_critical_density (T : ℝ) (hT : 0 < T) :
    deriv (fun x ↦ 8 * T * (1 + x) / (2 - x) - 3 * (1 + x) ^ 2) 0 = 6 * (T - 1) := by
  have hder : HasDerivAt (fun x ↦ 8 * T * (1 + x) / (2 - x) - 3 * (1 + x) ^ 2) _ 0 :=
    ((((hasDerivAt_id' _).const_add 1).const_mul (8 * T)).fun_div ((hasDerivAt_id' _).const_sub 2) (by positivity)).fun_sub ((((hasDerivAt_id' _).const_add 1).fun_pow 2).const_mul 3)
  rw [hder.deriv]
  ring

/-- On the critical isotherm, T = 1, the reduced pressure minus 1 equals (2w − 1)³/(1 + w)² for every positive w. -/
theorem critical_isotherm_pressure_deviation (w : ℝ) (hw : 0 < w) :
    8 * w - 27 * w ^ 2 / (1 + w) ^ 2 - 1 = (2 * w - 1) ^ 3 / (1 + w) ^ 2 := by
  field_simp
  ring

end TheVanDerWaalsFluidAt
